# Trigonometric steps along S-orthogonal directions keep orbitals orthonormal

A direct minimisation of the Hartree–Fock or Kohn–Sham energy moves the occupied orbitals downhill. In the formulation used here they are kept orthonormal, and in an atom-centred basis orthonormality involves the overlap matrix S. Adding a correction to the coefficients generally spoils it, whereas a suitable rotation does not.

Let n label the basis functions and m the orbitals, both finite sets. The columns of the n×m matrix c are the current orbitals, and x is a step of the same shape, with

c†Sc = 1,  x†Sc = 0.

The entries lie in `𝕜`, which is ℝ or ℂ; Lean writes † as `ᴴ`, which for real matrices is the transpose.

```lean
import Mathlib

open Matrix

namespace OrbitalTransformation

noncomputable section

variable {𝕜 n m : Type*} [RCLike 𝕜] [Fintype n] [Fintype m] [DecidableEq m]
```

## The step and its ingredients

Take a Hermitian m×m matrix U with U² = x†Sx. The new orbitals are

C = c cos U + x U⁻¹ sin U.

Here `cfc f U` applies a real function f to the eigenvalues of U and keeps its eigenvectors.

```lean
/-- The orbital step `c cos U + x U⁻¹ sin U`, meant for invertible `U`. -/
def trigStep (c x : Matrix n m 𝕜) (U : Matrix m m 𝕜) : Matrix n m 𝕜 :=
  c * cfc Real.cos U + x * (U⁻¹ * cfc Real.sin U)
```

If xv = 0 for some nonzero vector v, so that the step has no component for that combination of orbitals, U is singular. Replacing U⁻¹ sin U by sinc U, with sinc t = sin t / t and sinc 0 = 1, covers that case too.

```lean
/-- The orbital step `c cos U + x sinc U`, where `sinc t = sin t / t` and `sinc 0 = 1`. -/
def sincStep (c x : Matrix n m 𝕜) (U : Matrix m m 𝕜) : Matrix n m 𝕜 :=
  c * cfc Real.cos U + x * cfc Real.sinc U
```

One choice of U is the square root of the step overlap.

```lean
/-- The function `Real.sqrt` applied to the step overlap `x† S x` by functional calculus. -/
def overlapRoot (S : Matrix n n 𝕜) (x : Matrix n m 𝕜) : Matrix m m 𝕜 :=
  cfc Real.sqrt (xᴴ * S * x)
```

An arbitrary matrix y becomes an admissible step when its component along the current orbitals is removed:

x = y − c(c†Sy).

```lean
/-- The matrix `y - c (c† S y)`, meant for orbitals `c` with `c† S c = 1`. -/
def project (S : Matrix n n 𝕜) (c y : Matrix n m 𝕜) : Matrix n m 𝕜 :=
  y - c * (cᴴ * S * y)
```

## From scalar to matrix trigonometry

For every real t, including zero, t sinc t = sin t. Functional calculus turns products of functions into products of matrices, so

U sinc U = sin U.

```lean
/-- For a Hermitian matrix, `U sinc U = sin U`. -/
theorem mul_sinc {U : Matrix m m 𝕜} (hU : U.IsHermitian) :
    U * cfc Real.sinc U = cfc Real.sin U := by
  have hs : ∀ t : ℝ, t * Real.sinc t = Real.sin t := by
    intro t
    by_cases h : t = 0
    · simp [h]
    · rw [Real.sinc_of_ne_zero h]
      field_simp
  calc U * cfc Real.sinc U
      = cfc (fun t : ℝ => t) U * cfc Real.sinc U := by
        rw [cfc_id' ℝ U hU.isSelfAdjoint]
    _ = cfc (fun t : ℝ => t * Real.sinc t) U :=
        (cfc_mul (f := fun t : ℝ => t) (g := Real.sinc) (a := U)
          (hf := continuousOn_id) (hg := Real.continuous_sinc.continuousOn)).symm
    _ = cfc Real.sin U := by simp only [hs]
```

Multiplying by U⁻¹ on the left gives sinc U = U⁻¹ sin U, and the two forms of the step agree when U is invertible.

```lean
omit [Fintype n] in
/-- For invertible Hermitian `U` the two forms of the orbital step coincide. -/
theorem trigStep_eq_sincStep (c x : Matrix n m 𝕜) {U : Matrix m m 𝕜}
    (hU : U.IsHermitian) (hdet : IsUnit U.det) : trigStep c x U = sincStep c x U := by
  unfold trigStep sincStep
  rw [← mul_sinc hU, ← Matrix.mul_assoc U⁻¹, Matrix.nonsing_inv_mul _ hdet, Matrix.one_mul]
```

The adjoint of U sinc U = sin U is sinc U · U = sin U, because all three matrices are Hermitian. Hence

cos²U + sinc U · U² · sinc U = cos²U + sin²U = 1.

The last equality is the scalar identity applied to each eigenvalue.

```lean
/-- The matrix Pythagorean identity `cos² U + sinc U · U² · sinc U = 1` for Hermitian `U`. -/
theorem cos_sq_add_sinc {U : Matrix m m 𝕜} (hU : U.IsHermitian) :
    cfc Real.cos U * cfc Real.cos U + cfc Real.sinc U * (U * U) * cfc Real.sinc U = 1 := by
  have h1 := mul_sinc hU
  have hT : star (cfc Real.sinc U) = cfc Real.sinc U := (cfc_predicate Real.sinc U).star_eq
  have hR : star (cfc Real.sin U) = cfc Real.sin U := (cfc_predicate Real.sin U).star_eq
  -- the adjoint of `U sinc U = sin U` gives the opposite order
  have h2 : cfc Real.sinc U * U = cfc Real.sin U := by
    have h := congrArg star h1
    rwa [star_mul, hT, hU.isSelfAdjoint.star_eq, hR] at h
  have hone : (fun t : ℝ => Real.cos t * Real.cos t + Real.sin t * Real.sin t)
      = fun _ => 1 := by
    funext t
    nlinarith [Real.sin_sq_add_cos_sq t]
  calc cfc Real.cos U * cfc Real.cos U + cfc Real.sinc U * (U * U) * cfc Real.sinc U
      = cfc Real.cos U * cfc Real.cos U
        + (cfc Real.sinc U * U) * (U * cfc Real.sinc U) := by simp only [mul_assoc]
    _ = cfc Real.cos U * cfc Real.cos U + cfc Real.sin U * cfc Real.sin U := by rw [h1, h2]
    _ = cfc (fun t : ℝ => Real.cos t * Real.cos t + Real.sin t * Real.sin t) U := by
        rw [cfc_add (a := U) (f := fun t : ℝ => Real.cos t * Real.cos t)
            (g := fun t : ℝ => Real.sin t * Real.sin t)
            (hf := by fun_prop) (hg := by fun_prop),
          cfc_mul (a := U) (f := Real.cos) (g := Real.cos)
            (hf := by fun_prop) (hg := by fun_prop),
          cfc_mul (a := U) (f := Real.sin) (g := Real.sin)
            (hf := by fun_prop) (hg := by fun_prop)]
    _ = 1 := by rw [hone, cfc_const_one ℝ U hU.isSelfAdjoint]
```

## The overlap of the new orbitals

Since S is Hermitian, c†Sx = (x†Sc)† = 0, so both cross overlaps vanish.

```lean
omit [Fintype m] [DecidableEq m] in
/-- With a Hermitian overlap matrix, orthogonality of two sets of orbitals is symmetric. -/
theorem orthogonal_symm {S : Matrix n n 𝕜} (hS : S.IsHermitian) {a b : Matrix n m 𝕜}
    (h : aᴴ * S * b = 0) : bᴴ * S * a = 0 := by
  calc bᴴ * S * a = (aᴴ * S * b)ᴴ := by
        rw [conjTranspose_mul, conjTranspose_mul, conjTranspose_conjTranspose, hS.eq,
          Matrix.mul_assoc]
    _ = 0 := by rw [h, conjTranspose_zero]
```

Write K = cos U and T = sinc U, both Hermitian. Expanding C = cK + xT gives

C†SC = K(c†Sc)K + K(c†Sx)T + T(x†Sc)K + T(x†Sx)T
 = K² + T U² T
 = 1.

In the proof, `expand` is the first line, and the rewriting that follows inserts the hypotheses. Once a Hermitian U with U² = x†Sx is given, the proof uses no property of S beyond hermiticity, and the eigenvalues of U may have either sign.

```lean
/-- If `x† S c = 0` and `U` is Hermitian with `U² = x† S x`, the sinc form of the step keeps
orthonormal orbitals `c` orthonormal, for singular `U` as well. -/
theorem sincStep_orthonormal {S : Matrix n n 𝕜} (hS : S.IsHermitian) {c x : Matrix n m 𝕜}
    (hc : cᴴ * S * c = 1) (hx : xᴴ * S * c = 0) {U : Matrix m m 𝕜} (hU : U.IsHermitian)
    (hU2 : U * U = xᴴ * S * x) : (sincStep c x U)ᴴ * S * sincStep c x U = 1 := by
  have hK : (cfc Real.cos U)ᴴ = cfc Real.cos U := (cfc_predicate Real.cos U).star_eq
  have hT : (cfc Real.sinc U)ᴴ = cfc Real.sinc U := (cfc_predicate Real.sinc U).star_eq
  -- the overlap splits into two diagonal and two cross terms
  have expand : ∀ K T : Matrix m m 𝕜, (c * K + x * T)ᴴ * S * (c * K + x * T)
      = Kᴴ * (cᴴ * S * c) * K + Kᴴ * (cᴴ * S * x) * T
        + Tᴴ * (xᴴ * S * c) * K + Tᴴ * (xᴴ * S * x) * T := by
    intro K T
    simp only [conjTranspose_add, conjTranspose_mul, Matrix.add_mul, Matrix.mul_add,
      Matrix.mul_assoc]
    abel
  unfold sincStep
  rw [expand, hK, hT, hc, hx, orthogonal_symm hS hx, ← hU2]
  simpa only [Matrix.mul_one, Matrix.mul_zero, Matrix.zero_mul, add_zero]
    using cos_sq_add_sinc hU
```

For invertible U, the form with U⁻¹ inherits the result.

```lean
/-- If `c† S c = 1`, `x† S c = 0` and `U` is Hermitian and invertible with `U² = x† S x`, the step
`C = c cos U + x U⁻¹ sin U` satisfies `C† S C = 1`. -/
theorem trigStep_orthonormal {S : Matrix n n 𝕜} (hS : S.IsHermitian) {c x : Matrix n m 𝕜}
    (hc : cᴴ * S * c = 1) (hx : xᴴ * S * c = 0) {U : Matrix m m 𝕜} (hU : U.IsHermitian)
    (hdet : IsUnit U.det) (hU2 : U * U = xᴴ * S * x) :
    (trigStep c x U)ᴴ * S * trigStep c x U = 1 := by
  rw [trigStep_eq_sincStep c x hU hdet]
  exact sincStep_orthonormal hS hc hx hU hU2
```

## Any matrix y gives an admissible step

It remains to supply U. If S is positive semidefinite, then v†(x†Sx)v = (xv)†S(xv) ≥ 0 for every v. The eigenvalues λ of x†Sx are therefore nonnegative, and √λ·√λ = λ makes `overlapRoot S x` a true square root.

```lean
section Positive

open scoped ComplexOrder

/-- For a positive semidefinite overlap matrix, `overlapRoot S x` squares to `x† S x`. -/
theorem overlapRoot_sq {S : Matrix n n 𝕜} (hS : S.PosSemidef) (x : Matrix n m 𝕜) :
    overlapRoot S x * overlapRoot S x = xᴴ * S * x := by
  have hA := hS.conjTranspose_mul_mul_same x
  unfold overlapRoot
  rw [← cfc_mul (a := xᴴ * S * x) (f := Real.sqrt) (g := Real.sqrt)
    (hf := Real.continuous_sqrt.continuousOn) (hg := Real.continuous_sqrt.continuousOn)]
  refine Eq.trans (cfc_congr (g := fun t : ℝ => t) ?_)
    (cfc_id' ℝ _ hA.isHermitian.isSelfAdjoint)
  -- the spectrum is nonnegative, so the real square root is a true root
  intro t ht
  rw [hA.isHermitian.spectrum_real_eq_range_eigenvalues] at ht
  obtain ⟨i, rfl⟩ := ht
  exact Real.mul_self_sqrt (hA.eigenvalues_nonneg i)
```

The projected step satisfies

c†Sx = c†Sy − (c†Sc)c†Sy = 0,

so every n×m matrix y, however large its entries, leads to orthonormal orbitals. An optimiser can vary y freely, for a fixed overlap matrix and a finite basis; whether the energy falls or the iteration converges is a separate question.

```lean
/-- Every matrix `y`, once projected, gives a step to orthonormal orbitals. -/
theorem unconstrained_step_orthonormal {S : Matrix n n 𝕜} (hS : S.PosSemidef)
    {c : Matrix n m 𝕜} (hc : cᴴ * S * c = 1) (y : Matrix n m 𝕜) :
    (sincStep c (project S c y) (overlapRoot S (project S c y)))ᴴ * S *
      sincStep c (project S c y) (overlapRoot S (project S c y)) = 1 := by
  have h : cᴴ * S * project S c y = 0 := by
    unfold project
    rw [Matrix.mul_sub, ← Matrix.mul_assoc (cᴴ * S) c, hc, Matrix.one_mul, sub_self]
  have hU : (overlapRoot S (project S c y)).IsHermitian :=
    (cfc_predicate Real.sqrt ((project S c y)ᴴ * S * project S c y)).star_eq
  exact sincStep_orthonormal hS.isHermitian hc (orthogonal_symm hS.isHermitian h) hU
    (overlapRoot_sq hS _)
```

CP2K's orbital transformation minimiser offers this trigonometric form of the step. The matrix functions act on m×m matrices, which are small when the basis is much larger than the number of orbitals. They can be evaluated by diagonalising x†Sx or from power series in it; a truncated series preserves orthonormality only approximately.

## The straight step

For small x the trigonometric step reduces to c + x at first order. The straight step itself has overlap

(c + x)†S(c + x) = 1 + x†Sx.

If S is positive definite, a nonzero column xⱼ would make the diagonal entry xⱼ†Sxⱼ positive. The result is thus orthonormal exactly when x = 0.

```lean
omit [Fintype m] in
/-- For orthonormal `c` and a step with `x† S c = 0`, the straight step `c + x` is orthonormal
exactly when `x` vanishes. -/
theorem linear_step_orthonormal_iff {S : Matrix n n 𝕜} (hS : S.PosDef) {c x : Matrix n m 𝕜}
    (hc : cᴴ * S * c = 1) (hx : xᴴ * S * c = 0) :
    (c + x)ᴴ * S * (c + x) = 1 ↔ x = 0 := by
  have hx' := orthogonal_symm hS.isHermitian hx
  have e : (c + x)ᴴ * S * (c + x) = 1 + xᴴ * S * x := by
    simp only [conjTranspose_add, Matrix.add_mul, Matrix.mul_add, hc, hx, hx',
      add_zero, zero_add]
  rw [e]
  constructor
  · intro h
    have h0 : xᴴ * S * x = 0 := add_left_cancel (h.trans (add_zero 1).symm)
    rw [Matrix.mul_assoc] at h0
    ext i j
    by_contra hij
    -- a nonzero column would have positive norm
    have hne : (fun k => x k j) ≠ 0 := fun h => hij (congrFun h i)
    have hz : star (fun k => x k j) ⬝ᵥ (S *ᵥ (fun k => x k j)) = 0 :=
      congrFun (congrFun h0 j) j
    exact (hS.dotProduct_mulVec_pos hne).ne' hz
  · intro h
    rw [h]
    simp

end Positive
```

## One orbital in two basis functions

Take two normalised functions with overlap 3/5, and let the first be the occupied orbital. The step with coefficients −3/5 and 1 is S-orthogonal to it, and its squared norm is

9/25 − 18/25 + 1 = 16/25,

so U can be taken as the number 4/5.

```lean
/-- The overlap matrix of two normalised basis functions with mutual overlap `3/5`. -/
def S₀ : Matrix (Fin 2) (Fin 2) ℝ := !![1, 3/5; 3/5, 1]

/-- One orbital, equal to the first basis function. -/
def c₀ : Matrix (Fin 2) (Fin 1) ℝ := !![1; 0]

/-- A step with coefficients `-3/5` and `1`. -/
def x₀ : Matrix (Fin 2) (Fin 1) ℝ := !![-3/5; 1]

/-- The one-by-one matrix with entry `4/5`. -/
def U₀ : Matrix (Fin 1) (Fin 1) ℝ := !![4/5]
```

The new orbital is c₀ cos(4/5) + (5/4) x₀ sin(4/5), a rotation by 4/5 radian in the plane of the two functions. Positive definiteness of S₀ follows by completing the square,

v†S₀v = (v₀ + (3/5)v₁)² + (16/25)v₁²,

and the remaining conditions are arithmetic.

```lean
/-- The matrices `S₀`, `c₀`, `x₀`, `U₀` meet all the conditions on the orbital step. -/
theorem trigStep_witness : S₀.PosDef ∧ c₀ᴴ * S₀ * c₀ = 1 ∧ x₀ᴴ * S₀ * c₀ = 0 ∧
    U₀.IsHermitian ∧ IsUnit U₀.det ∧ U₀ * U₀ = x₀ᴴ * S₀ * x₀ := by
  refine ⟨?_, ?_, ?_, ?_, ?_, ?_⟩
  · rw [Matrix.posDef_iff_dotProduct_mulVec]
    refine ⟨by ext i j; fin_cases i <;> fin_cases j <;> simp [S₀], ?_⟩
    intro v hv
    have key : star v ⬝ᵥ (S₀ *ᵥ v) = (v 0 + 3/5 * v 1)^2 + 16/25 * (v 1)^2 := by
      simp [S₀, dotProduct, Matrix.mulVec, Fin.sum_univ_two]
      ring
    rw [key]
    by_cases h1 : v 1 = 0
    · have h0 : v 0 ≠ 0 := by
        intro h0
        apply hv
        ext i
        fin_cases i
        · exact h0
        · exact h1
      have h2 : 0 < (v 0)^2 := lt_of_le_of_ne (sq_nonneg _) (Ne.symm (pow_ne_zero 2 h0))
      rw [h1]
      nlinarith [h2]
    · have h2 : 0 < (v 1)^2 := lt_of_le_of_ne (sq_nonneg _) (Ne.symm (pow_ne_zero 2 h1))
      nlinarith [h2, sq_nonneg (v 0 + 3/5 * v 1)]
  · ext i j
    fin_cases i; fin_cases j
    norm_num [S₀, c₀, Matrix.mul_apply, Fin.sum_univ_two]
  · ext i j
    fin_cases i; fin_cases j
    norm_num [S₀, c₀, x₀, Matrix.mul_apply, Fin.sum_univ_two]
  · ext i j
    fin_cases i; fin_cases j
    simp [U₀]
  · norm_num [U₀]
  · ext i j
    fin_cases i; fin_cases j
    norm_num [S₀, x₀, U₀, Matrix.mul_apply, Fin.sum_univ_two]

end

end OrbitalTransformation
```

```lean
#print axioms OrbitalTransformation.trigStep_orthonormal
-- 'OrbitalTransformation.trigStep_orthonormal' depends on axioms: [propext, Classical.choice, Quot.sound]
#print axioms OrbitalTransformation.unconstrained_step_orthonormal
-- 'OrbitalTransformation.unconstrained_step_orthonormal' depends on axioms: [propext, Classical.choice, Quot.sound]
#print axioms OrbitalTransformation.linear_step_orthonormal_iff
-- 'OrbitalTransformation.linear_step_orthonormal_iff' depends on axioms: [propext, Classical.choice, Quot.sound]
```
